import Mathlib

/-!
# Cluster expansion and tangent of a square-root bond energy

An atom with z equally coupled neighbours has site energy −h√z, with h a positive constant. Energies here are in units of h. The cluster expansion writes this energy as a sum of orders, where order k collects the terms formed by the atom and k of its neighbours. For 1 ≤ k ≤ z − 1, the magnitude ratio of order k + 1 to order k exceeds [(z − k)/(k + 1)]·[1 − 1/(2k)]; this bound is taken as given. In the first theorem, y stands for k, and z − k is replaced by 3 + y.

A pair description instead replaces the site energy by its tangent at a reference coordination. In the other two theorems, y is the coordination z, q is the reference coordination, and deriv is the derivative with respect to coordination. Both y and q are treated as positive real numbers.
-/

open Real

namespace ClusterExpansionAndTangentOfA

/-- For order y > 0, the expression (y + 3)(2y − 1)/(2y(y + 1)), which is the lower bound on the ratio of successive orders evaluated at z = 2y + 3, equals 1 + 3(y − 1)/(2y(y + 1)). -/
theorem order_ratio_bound_eq_one_add_fraction (y : ℝ) (hy : 0 < y) :
    (y + 3) * (2 * y - 1) / (2 * y * (y + 1)) = 1 + 3 * (y - 1) / (2 * y * (y + 1)) := by
  field_simp
  ring

/-- The tangent to the square-root site energy at the reference coordination q, evaluated at coordination y, equals −√q/2 − y/(2√q): a constant −√q/2 plus −1/(2√q) per neighbour. -/
theorem site_energy_tangent_eq_constant_add_linear (y q : ℝ) (hy : 0 < y) (hq : 0 < q) :
    (-√q) + deriv (fun q ↦ -√q) q * (y - q) = (-√q) / 2 - y / (2 * √q) := by
  have hder : HasDerivAt (fun q ↦ -√q) _ q :=
    ((hasDerivAt_id' _).sqrt (by positivity)).fun_neg
  rw [hder.deriv]
  field_simp
  rw [Real.sq_sqrt (by positivity)]
  ring

/-- The tangent energy −√q/2 − y/(2√q) minus the site energy −√y equals −(√y − √q)²/(2√q). -/
theorem tangent_error_eq_neg_square (y q : ℝ) (hy : 0 < y) (hq : 0 < q) :
    (-√q) / 2 - y / (2 * √q) + √y = (-(√y - √q) ^ 2) / (2 * √q) := by
  grind

end ClusterExpansionAndTangentOfA
